import Mathlib

/-!
# Diffusion of interstitials with carbon trapping in silicon

In carbon-doped silicon, excess self-interstitials are either free or bound in mobile complexes with one carbon atom each. Substitutional carbon is immobile, and its concentration is uniform and constant. A free interstitial is captured at the rate a, and a complex releases its interstitial at the rate b, both per unit time and independent of earlier history. For a single interstitial, s is the time, p0 the probability of being bound at time zero, pt that at time s, and po its long-time value a / (a + b).

The trapping ratio kap = a / b is the ratio of complexes to free interstitials at local equilibrium. The diffusivities are d1 for free interstitials and d2 for complexes, and de is the effective diffusivity of the total excess, free and bound, at local equilibrium.
-/

open Real

namespace DiffusionOfInterstitialsWithCarbonTrapping

/-- The probability of being bound that relaxes exponentially from p0 to a / (a + b) at the rate a + b satisfies the rate equation for capture and release. -/
theorem bound_probability_satisfies_rate_equation (s a b p0 po pt : ℝ) (hs : 0 < s) (ha : 0 < a) (hb : 0 < b) (hp0 : 0 < p0)
    (epo : po = a / (a + b)) (ept : pt = po + (p0 - po) * exp ((-(a + b)) * s)) :
    deriv (fun s ↦ a / (a + b) + (p0 - a / (a + b)) * exp ((-(a + b)) * s)) s = a * (1 - pt) - b * pt := by
  subst ept epo
  have hder : HasDerivAt (fun s ↦ a / (a + b) + (p0 - a / (a + b)) * exp ((-(a + b)) * s)) _ s :=
    (((hasDerivAt_id' _).const_mul (-(a + b))).exp.const_mul (p0 - a / (a + b))).const_add (a / (a + b))
  rw [hder.deriv]
  field_simp
  ring

/-- The average of the free and bound diffusivities, weighted with the long-time probabilities of the two states, equals the effective diffusivity at local equilibrium. -/
theorem state_weighted_diffusivity_eq_effective_diffusivity (kap d1 d2 b de : ℝ) (hkap : 0 < kap) (hd1 : 0 < d1) (hd2 : 0 < d2) (hb : 0 < b)
    (ede : de = (d1 + kap * d2) / (1 + kap)) :
    (1 - kap * b / (kap * b + b)) * d1 + kap * b / (kap * b + b) * d2 = de := by
  subst ede
  field_simp
  ring

/-- At local equilibrium, the ratio of the net capture rate to the rate of change of the total excess equals the bound fraction of the excess minus the fraction of the total flux carried by complexes. -/
theorem net_capture_ratio_eq_bound_fraction_sub_flux_fraction (kap d1 d2 : ℝ) (hkap : 0 < kap) (hd1 : 0 < d1) (hd2 : 0 < d2) :
    kap * (d1 - d2) / ((1 + kap) * (d1 + kap * d2)) = kap / (1 + kap) - kap * d2 / (d1 + kap * d2) := by
  field_simp
  ring

end DiffusionOfInterstitialsWithCarbonTrapping
